import Mathlib

/-!
# Purcell factor of a slow-light photonic-crystal guide

A two-level dipole emitter couples weakly to one band of a lossless periodic waveguide. It sits at the field maximum within the host, aligned with the linearly polarised field there. The golden-rule rates, guided power and plane-wave intensity are taken as given.

In SI units, dd is the dipole matrix element's magnitude, hb is ħ, ep the vacuum permittivity, cc the vacuum light speed, nn the host's refractive index, aa the period, vg the group velocity and ll the vacuum wavelength. Thus 2π·cc/ll is the transition's angular frequency and cc/vg the group index.

The Bloch mode e is normalised by ∫ε|e|² d³r = 1 over one cell, with ε the relative permittivity. VV = 1/(nn²·e_max²) is the mode volume per cell, where e_max is the largest |e| within the host. EE is the amplitude in the real field EE·e·exp(−iωt) + c.c. All these parameters are positive.
-/

open Real

namespace PurcellFactorOfASlowLight

/-- The emission rate of the optimally placed and aligned dipole into the guided band, both directions together, divided by its radiative rate in the bulk host, equals (3/4π)·(n_g/nn)·(ll/nn)²·aa/VV, where n_g = cc/vg is the group index. -/
theorem guided_rate_div_bulk_rate_eq_max_purcell_factor (dd hb ep cc nn aa VV vg ll : ℝ) (hdd : 0 < dd) (hhb : 0 < hb) (hep : 0 < ep)
    (hcc : 0 < cc) (hnn : 0 < nn) (haa : 0 < aa) (hVV : 0 < VV) (hvg : 0 < vg) (hll : 0 < ll) :
    2 * π * cc / ll * dd ^ 2 * aa / (hb * ep * nn ^ 2 * VV * vg) / (nn * (2 * π * cc / ll) ^ 3 * dd ^ 2 / (3 * π * hb * ep * cc ^ 3)) = 3 / (4 * π) * (cc / vg / nn) * (ll / nn) ^ 2 * aa / VV := by
  field_simp
  ring

/-- The intensity 2·nn·ep·cc·EE²/(nn²·VV) of a plane wave in the host with the guided mode's peak amplitude, divided by the guided power 2·ep·EE²·vg/aa, equals (n_g/nn)·aa/VV, where n_g = cc/vg is the group index. -/
theorem peak_intensity_div_guided_power_eq (ep cc nn aa VV vg EE : ℝ) (hep : 0 < ep) (hcc : 0 < cc) (hnn : 0 < nn) (haa : 0 < aa)
    (hVV : 0 < VV) (hvg : 0 < vg) (hEE : 0 < EE) :
    2 * nn * ep * cc * EE ^ 2 / (nn ^ 2 * VV) / (2 * ep * EE ^ 2 * vg / aa) = cc / vg / nn * aa / VV := by
  field_simp

end PurcellFactorOfASlowLight
